import Mathlib

/-!
# Two electrons in three Si quantum dots: steps toward the singlet-triplet gap

Two electrons occupy a row of three Si quantum dots, modelled with one orbital per dot, hopping t > 0, middle-dot potential ε, zero end-dot potentials and on-site repulsion U ≫ t, |ε|. Without double occupancy, singlet and triplet share the Hamiltonian K with rows (ε, −t, 0), (−t, 0, −t), (0, −t, ε) in the basis of occupied pairs (12), (13), (23). Its lowest eigenvalue is lam = (ε − √(ε² + 8t²))/2, with normalised eigenvector (a, b, a), where b = −2ta/lam. The singlet couples to doubly occupied dots 1, 2, 3 with elements −√2·ta, −2√2·ta, −√2·ta, while the triplet does not. To second order, the singlet-triplet gap is the sum of their squares divided by U. In both theorems y is t. In the first, x is ε; in the second, x is the amplitude a.
-/

open Real

namespace TwoElectronsInThreeSiQuantum

/-- For lam = (ε − √(ε² + 8t²))/2 and nonzero denominators, the squared amplitude a² = 1/(2 + 4t²/lam²) of each of the pairs (12) and (23) equals (1 − ε/√(ε² + 8t²))/4. -/
theorem end_pair_weight_closed_form (x y lam : ℝ) (hy : 0 < y) (hne : 2 + 4 * y ^ 2 / lam ^ 2 ≠ 0) (hne1 : lam ^ 2 ≠ 0)
    (hne2 : √(x ^ 2 + 8 * y ^ 2) ≠ 0) (elam : lam = (x - √(x ^ 2 + 8 * y ^ 2)) / 2) :
    1 / (2 + 4 * y ^ 2 / lam ^ 2) = (1 - x / √(x ^ 2 + 8 * y ^ 2)) / 4 := by
  subst elam
  grind

/-- The squares of the singlet's couplings to the three doubly occupied dots add up to (√2·ta)² + (2√2·ta)² + (√2·ta)² = 12a²t². -/
theorem sum_of_squared_singlet_couplings (x y : ℝ) (hy : 0 < y) :
    (√2 * y * x) ^ 2 + (2 * √2 * y * x) ^ 2 + (√2 * y * x) ^ 2 = 12 * x ^ 2 * y ^ 2 := by
  field_simp
  rw [Real.sq_sqrt (by positivity)]
  ring

end TwoElectronsInThreeSiQuantum
